import Mathlib

/-!
# Sensitivities of the hydrogen weight and the basis response in a model of LiH

A model of LiH has one bonding pair, φ = c_Lχ_L + c_Hχ_H, with χ_L, χ_H orthonormal at zero field. A field ℰ along the bond changes χ_H to χ_H + κℰη, where ⟨χ_H|η⟩ = 0. In units with elementary charge e = 1, q0 and qE are the expectation-value and energy-derivative dipoles ℓ₀ and ℓ_E, qR is the bond length R, qs the overlap s = ⟨χ_L|η⟩, qb the Fock matrix element b = ⟨η|f̂|φ⟩, and qe1 the orbital energy ε. The theorems assume these quantities positive wherever they occur.

The following formulas are premises: ws is the hydrogen weight w = c_H² = (1+ℓ₀/R)/2, rs is r = b−εs√(1−w), assumed nonzero, and ks is the basis response κ = (ℓ₀−ℓ_E)/(4r√w). The theorems give partial derivatives used in first-order error propagation.
-/

open Real

namespace SensitivitiesOfTheHydrogenWeightAnd

/-- At fixed bond length R, the derivative of the hydrogen weight w = (1 + ℓ₀/R)/2 with respect to the expectation-value dipole ℓ₀ is 1/(2R). -/
theorem hydrogen_weight_deriv_wrt_expectation_dipole (q0 qR : ℝ) (hq0 : 0 < q0) (hqR : 0 < qR) :
    deriv (fun q0 ↦ (1 + q0 / qR) / 2) q0 = 1 / (2 * qR) := by
  have hder : HasDerivAt (fun q0 ↦ (1 + q0 / qR) / 2) _ q0 :=
    (((hasDerivAt_id' _).div_const qR).const_add 1).div_const 2
  rw [hder.deriv]
  ring

/-- For positive ℓ₀, ℓ_E, R, b, ε, s and nonzero r, the partial derivative of the basis response κ with respect to the Fock matrix element b is −κ/r. -/
theorem basis_response_deriv_wrt_fock_element (q0 qE qR qb qe1 qs ws rs ks : ℝ) (hq0 : 0 < q0) (hqE : 0 < qE) (hqR : 0 < qR)
    (hqb : 0 < qb) (hqe1 : 0 < qe1) (hqs : 0 < qs) (hne : 4 * √ws * rs ≠ 0)
    (hne1 : 4 * √((1 + q0 / qR) / 2) * (qb - qe1 * qs * √(1 - (1 + q0 / qR) / 2)) ≠ 0)
    (hne2 : rs ≠ 0) (ews : ws = (1 + q0 / qR) / 2) (ers : rs = qb - qe1 * qs * √(1 - ws))
    (eks : ks = (q0 - qE) / (4 * √ws * rs)) :
    deriv (fun qb ↦ (q0 - qE) / (4 * √((1 + q0 / qR) / 2) * (qb - qe1 * qs * √(1 - (1 + q0 / qR) / 2)))) qb = (-ks) / rs := by
  subst eks ers ews
  have hder : HasDerivAt (fun qb ↦ (q0 - qE) / (4 * √((1 + q0 / qR) / 2) * (qb - qe1 * qs * √(1 - (1 + q0 / qR) / 2)))) _ qb :=
    (hasDerivAt_const _ (q0 - qE)).fun_div (((hasDerivAt_id' _).sub_const (qe1 * qs * √(1 - (1 + q0 / qR) / 2))).const_mul (4 * √((1 + q0 / qR) / 2))) hne1
  rw [hder.deriv]
  field_simp
  ring

/-- For positive ℓ₀, ℓ_E, R, b, ε, s and nonzero r, the partial derivative of the basis response κ with respect to the orbital energy ε is κs√(1 − w)/r. -/
theorem basis_response_deriv_wrt_orbital_energy (q0 qE qR qb qe1 qs ws rs ks : ℝ) (hq0 : 0 < q0) (hqE : 0 < qE) (hqR : 0 < qR)
    (hqb : 0 < qb) (hqe1 : 0 < qe1) (hqs : 0 < qs) (hne : 4 * √ws * rs ≠ 0)
    (hne1 : 4 * √((1 + q0 / qR) / 2) * (qb - qe1 * qs * √(1 - (1 + q0 / qR) / 2)) ≠ 0)
    (hne2 : rs ≠ 0) (ews : ws = (1 + q0 / qR) / 2) (ers : rs = qb - qe1 * qs * √(1 - ws))
    (eks : ks = (q0 - qE) / (4 * √ws * rs)) :
    deriv (fun qe1 ↦ (q0 - qE) / (4 * √((1 + q0 / qR) / 2) * (qb - qe1 * qs * √(1 - (1 + q0 / qR) / 2)))) qe1 = ks * qs * √(1 - ws) / rs := by
  subst eks ers ews
  have hder : HasDerivAt (fun qe1 ↦ (q0 - qE) / (4 * √((1 + q0 / qR) / 2) * (qb - qe1 * qs * √(1 - (1 + q0 / qR) / 2)))) _ qe1 :=
    (hasDerivAt_const _ (q0 - qE)).fun_div (((((hasDerivAt_id' _).mul_const qs).mul_const (√(1 - (1 + q0 / qR) / 2))).const_sub qb).const_mul (4 * √((1 + q0 / qR) / 2))) hne1
  rw [hder.deriv]
  field_simp
  ring

end SensitivitiesOfTheHydrogenWeightAnd
